import Mathlib

/-!
# Proton balance at a hydrogen-evolving cathode with a weak acid in the bath

Hydrogen evolves at a cathode, with partial current density i_H > 0, behind a steady stagnant layer of thickness d containing a weak acid HB. Migration is neglected, activity coefficients are 1, acid-base equilibria hold everywhere, and HB and B⁻ share the diffusivity D_B. Here z is the local H⁺ concentration, ka the dissociation constant of HB, and cc the total concentration of HB and B⁻.

Let h_s and h_b be the surface and bulk H⁺ concentrations, D_H and D_OH the diffusivities of H⁺ and OH⁻, Kw water's ion product, and F Faraday's constant. Then uu = h_s/h_b, kk = ka/h_b, rr = D_B·cc/(D_H·h_b), qq = D_OH·Kw/(D_H·h_b²) and ss = i_H·d/(F·D_H·h_b). The proton balance, taken as given, equates the scaled current ss to the scaled proton supply through free H⁺, water and HB. All variables are positive.
-/

open Real

namespace ProtonBalanceAtAHydrogenEvolving

/-- The derivative of the equilibrium concentration [HB] = cc·z/(ka + z) with respect to the H⁺ concentration z is cc·ka/(ka + z)². -/
theorem deriv_undissociated_acid_wrt_proton_concentration (z ka cc : ℝ) (hz : 0 < z) (hka : 0 < ka) (hcc : 0 < cc) :
    deriv (fun z ↦ cc * z / (ka + z)) z = cc * ka / (ka + z) ^ 2 := by
  have hder : HasDerivAt (fun z ↦ cc * z / (ka + z)) _ z :=
    ((hasDerivAt_id' _).const_mul cc).fun_div ((hasDerivAt_id' _).const_add ka) (by positivity)
  rw [hder.deriv]
  ring

/-- The scaled proton supplies through free H⁺, 1 − uu, through water, qq·(1/uu − 1), and through the weak acid, rr·(kk/(kk + uu) − kk/(kk + 1)), add up to (1 − uu)·[1 + qq/uu + rr·kk/((kk + uu)(kk + 1))]. -/
theorem scaled_proton_supply_factors (uu kk rr qq : ℝ) (huu : 0 < uu) (hkk : 0 < kk) (hrr : 0 < rr) (hqq : 0 < qq) :
    1 - uu + qq * (1 / uu - 1) + rr * (kk / (kk + uu) - kk / (kk + 1)) = (1 - uu) * (1 + qq / uu + rr * kk / ((kk + uu) * (kk + 1))) := by
  field_simp
  ring

end ProtonBalanceAtAHydrogenEvolving
